import Mathlib

/-!
# Varactor parametric amplifier: junction law, mixing indices and reflection gain

A varactor amplifier carries current only at signal, idler and pump frequencies, in the ratio 1:4:5. The varactor is a reverse-biased abrupt junction whose potential drop is proportional to the squared depletion charge. In the first theorem, k0 and u0 are the depletion charge and potential drop (built-in voltage plus reverse bias) at the bias point, and x is the charge measured from there.

A mixing product survives time averaging when its signal, idler and pump indices obey kₛ + 4kᵢ + 5kₚ = 0. In the second theorem, k = −kₚ and l = k − kᵢ.

In the third, Rt is the real impedance of the transmission line feeding the tuned signal loop, and x is the magnitude of the pump-induced negative resistance minus the series resistance, so the line is terminated by −x.
-/

open Real

namespace VaractorParametricAmplifierJunctionLawMixing

/-- For positive x, u0 and k0, the junction voltage measured from the bias point, u0(1 + x/k0)² − u0, equals S₀x + βx², with elastance S₀ = 2·u0/k0 and quadratic coefficient β = S₀/(2·k0). -/
theorem junction_voltage_linear_plus_quadratic (x u0 k0 : ℝ) (hx : 0 < x) (hu0 : 0 < u0) (hk0 : 0 < k0) :
    u0 * (1 + x / k0) ^ 2 - u0 = 2 * u0 / k0 * x + 2 * u0 / k0 / (2 * k0) * x ^ 2 := by
  ring

/-- For positive k and l, the signal index kₛ = k + 4l and the idler index kᵢ = k − l satisfy kₛ + 4kᵢ = 5k, which is the condition that the frequencies cancel for the pump index kₚ = −k. -/
theorem mixing_indices_satisfy_frequency_condition (k l : ℝ) (hk : 0 < k) (hl : 0 < l) :
    k + 4 * l + 4 * (k - l) = 5 * k := by
  ring

/-- For positive x and Rt with x ≠ Rt, the reflection power gain G = ((Rt + x)/(Rt − x))² satisfies G − 1 = 4·Rt·x/(Rt − x)². -/
theorem reflection_gain_minus_one (x Rt : ℝ) (hx : 0 < x) (hRt : 0 < Rt) (hne : Rt - x ≠ 0) (hne1 : (Rt - x) ^ 2 ≠ 0) :
    ((Rt + x) / (Rt - x)) ^ 2 - 1 = 4 * Rt * x / (Rt - x) ^ 2 := by
  field_simp
  ring

end VaractorParametricAmplifierJunctionLawMixing
